import Mathlib

/-!
# Mixing and Volume-Matching Energies of an fcc Alloy

An fcc alloy of A and B has atomic fraction x of B. Sites carry +1 for A and −1 for B. Apart from terms linear in composition, the energy per atom is s times the mean product over nearest-neighbour pairs. The ordered compounds A₃B, AB and AB₃ then have formation energies −s, −4s/3 and −s per atom. In the random alloy, sites are occupied independently.

In the bulk-modulus identity, s is instead the equal strain along the three cube axes of a cubic crystal, with elastic constants ca = C₁₁ and cb = C₁₂.

Elements A and B are also brought to a common volume per atom, with elastic energies quadratic in the volume change. Here d is the relaxed volume per atom of B minus that of A, y is the increase in A's volume per atom, and ka and kb are each element's bulk modulus divided by its relaxed volume per atom.
-/

open Real

namespace MixingAndVolumeMatchingEnergiesOf

/-- With pair interactions only, the random alloy's formation energy computed from those of the three ordered compounds equals s((1 − 2x)² − 1). -/
theorem random_alloy_formation_energy_eq_pair_energy_change (x s : ℝ) (hx : 0 < x) (hs : 0 < s) :
    x * (1 - x) * (4 * (1 - x) ^ 2 * (-s) + 6 * x * (1 - x) * ((-4) * s / 3) + 4 * x ^ 2 * (-s)) = s * ((1 - 2 * x) ^ 2 - 1) := by
  ring

/-- The elastic energy density of a cubic crystal under equal axial strains s equals that for a relative volume change 3s with bulk modulus (C₁₁ + 2C₁₂)/3. -/
theorem cubic_strain_energy_eq_bulk_modulus_form (s ca cb : ℝ) (hs : 0 < s) (hca : 0 < ca) (hcb : 0 < cb) :
    3 * ca * s ^ 2 / 2 + 3 * cb * s ^ 2 = (ca + 2 * cb) / 3 * (3 * s) ^ 2 / 2 := by
  ring

/-- The derivative of the two elements' summed elastic energy with respect to y is (ka + kb) times the difference between y and kb·d/(ka + kb). -/
theorem deriv_total_elastic_energy_wrt_volume_change (y ka kb d : ℝ) (hy : 0 < y) (hka : 0 < ka) (hkb : 0 < kb) (hd : 0 < d) :
    deriv (fun y ↦ ka * y ^ 2 / 2 + kb * (d - y) ^ 2 / 2) y = (ka + kb) * (y - kb * d / (ka + kb)) := by
  have hder : HasDerivAt (fun y ↦ ka * y ^ 2 / 2 + kb * (d - y) ^ 2 / 2) _ y :=
    ((((hasDerivAt_id' _).fun_pow 2).const_mul ka).div_const 2).fun_add (((((hasDerivAt_id' _).const_sub d).fun_pow 2).const_mul kb).div_const 2)
  rw [hder.deriv]
  field_simp
  ring

/-- When A's volume per atom increases by kb·d/(ka + kb), the summed elastic energy of the two elements is ka·kb·d²/(2(ka + kb)). -/
theorem total_elastic_energy_at_stationary_volume (ka kb d : ℝ) (hka : 0 < ka) (hkb : 0 < kb) (hd : 0 < d) :
    ka * (kb * d / (ka + kb)) ^ 2 / 2 + kb * (d - kb * d / (ka + kb)) ^ 2 / 2 = ka * kb * d ^ 2 / (2 * (ka + kb)) := by
  field_simp
  ring

end MixingAndVolumeMatchingEnergiesOf
